import Mathlib

/-!
# Exchange splitting of two one-valence-electron atoms: the distance dependence

Two fixed cores a distance Rs apart each bind one s electron (atomic units, spin-independent interactions). The orbital tails fall as r^(1/a−1)·exp(−ar) and r^(1/b−1)·exp(−br), where r is the distance from the respective core and a²/2, b²/2 are the ionisation energies. Put k = (a+b)/2 and n = 1/k.

The two-electron function Φ is the product of the orbitals and a slowly varying correlation factor χ. The triplet–singlet splitting follows from integrating Φ times its electron-exchanged copy over the plane where both electrons have the same axial coordinate z, measured from the core of orbital a. To leading order for large Rs at fixed (a−b)·Rs, the splitting is proportional to Rs^p·exp(−2k·Rs), with p = 7/(2k) − 1. The theorems verify algebra and calculus steps around this law; log is the natural logarithm.
-/

open Real

namespace ExchangeSplittingOfTwoOneValence

/-- The exponent −2az − 2b(Rs − z) of the product of the squared orbital tails on the axis equals −(a+b)·Rs plus the detuning term (a−b)·Rs·(1 − 2z/Rs). -/
theorem axial_exponent_splits_into_mean_and_detuning_terms (z a b Rs : ℝ) (hz : 0 < z) (ha : 0 < a) (hb : 0 < b) (hRs : 0 < Rs) :
    (-2) * a * z - 2 * b * (Rs - z) = (-(a + b)) * Rs + (a - b) * Rs * (1 - 2 * z / Rs) := by
  field_simp
  ring

/-- The powers of Rs from the axial length element (1), the orbital tails (4n − 4), the squared correlation factor (−n) and the transverse integral (2 + n/2) add up to 7n/2 − 1, which is p. -/
theorem powers_of_distance_sum_to_splitting_power (n : ℝ) (hn : 0 < n) :
    1 + (4 * n - 4) - n + (2 + n / 2) = 7 * n / 2 - 1 := by
  ring

/-- The alternative power of the distance, 2/a + 2/b − 1/(a+b) − 1, exceeds p = 7/(a+b) − 1 by 2(a−b)²/(ab(a+b)). -/
theorem excess_of_alternative_power_over_splitting_power (a b : ℝ) (ha : 0 < a) (hb : 0 < b) :
    2 / a + 2 / b - 1 / (a + b) - 1 - (7 / (a + b) - 1) = 2 * (a - b) ^ 2 / (a * b * (a + b)) := by
  field_simp
  ring

/-- At fixed k, the logarithm p·log Rs − 2k·Rs of the factor Rs^p·exp(−2k·Rs) in the splitting has the derivative −(2k − p/Rs) with respect to the core distance Rs. -/
theorem logarithmic_derivative_of_distance_factor (k Rs : ℝ) (hk : 0 < k) (hRs : 0 < Rs) :
    deriv (fun Rs ↦ (7 / (2 * k) - 1) * log Rs - 2 * k * Rs) Rs = -(2 * k - (7 / (2 * k) - 1) / Rs) := by
  have hder : HasDerivAt (fun Rs ↦ (7 / (2 * k) - 1) * log Rs - 2 * k * Rs) _ Rs :=
    (((hasDerivAt_id' _).log (by positivity)).const_mul (7 / (2 * k) - 1)).fun_sub ((hasDerivAt_id' _).const_mul (2 * k))
  rw [hder.deriv]
  ring

end ExchangeSplittingOfTwoOneValence
